import Mathlib

/-!
# A symplectic Euler step for the harmonic oscillator

A particle of mass m moves in one dimension under the force −m·ws²·x, without friction. Here ws > 0 is the angular frequency, x the position and v the velocity, and the energy is E = (m/2)(v² + ws²·x²). The motion is integrated by symplectic Euler in kick-drift order, with a fixed time step hs > 0 and exact arithmetic. One step first gives the new velocity vnew = v − hs·ws²·x (kick) and then the new position xnew = x + hs·vnew (drift); these two update rules are the premises. The quantity Q = v² + ws²·x² − hs·ws²·x·v is 2/m times the modified energy. With the scaled position q = ws·x and the dimensionless step a = ws·hs, it reads Q = q² + v² − a·q·v.
-/

open Real

namespace ASymplecticEulerStepForThe

/-- One kick-drift step of any positive length leaves Q = v² + ws²·x² − hs·ws²·x·v unchanged. -/
theorem kick_drift_step_conserves_modified_energy (ws hs v x vnew xnew : ℝ) (hws : 0 < ws) (hhs : 0 < hs)
    (evnew : vnew = v - hs * ws ^ 2 * x) (exnew : xnew = x + hs * vnew) :
    vnew ^ 2 + ws ^ 2 * xnew ^ 2 - hs * ws ^ 2 * xnew * vnew = v ^ 2 + ws ^ 2 * x ^ 2 - hs * ws ^ 2 * x * v := by
  subst exnew evnew
  ring

/-- In one kick-drift step, v² + ws²·x², which is 2/m times the energy, changes by hs·ws² times the change in the product of position and velocity. -/
theorem energy_change_in_kick_drift_step (ws hs v x vnew xnew : ℝ) (hws : 0 < ws) (hhs : 0 < hs)
    (evnew : vnew = v - hs * ws ^ 2 * x) (exnew : xnew = x + hs * vnew) :
    vnew ^ 2 + ws ^ 2 * xnew ^ 2 - v ^ 2 - ws ^ 2 * x ^ 2 = hs * ws ^ 2 * (xnew * vnew - x * v) := by
  subst exnew evnew
  ring

/-- The quadratic form Q = q² + v² − a·q·v equals (1 − a/2)·s² + (1 + a/2)·d², where s = (q + v)/√2 and d = (q − v)/√2 are rotated coordinates in the (q, v) plane. -/
theorem modified_energy_diagonal_in_rotated_axes (a q v : ℝ) (ha : 0 < a) :
    (1 - a / 2) * (q + v) ^ 2 / 2 + (1 + a / 2) * (q - v) ^ 2 / 2 = q ^ 2 + v ^ 2 - a * q * v := by
  ring

end ASymplecticEulerStepForThe
